import Mathlib

/-!
# Dudarev DFT+U term for a Ti 3d vacancy state in rutile

In a model of a vacancy state in rutile, a defect state with total Ti 3d weight W1 is shared equally by N1 Ti sites, with one 3d orbital per site taking part. Its occupation is f, from 0 (empty) to 1 (filled). In the same spin channel, the filled bands give each of the five 3d orbitals of a site the background occupation b1. The occupation matrix of each site is taken as diagonal, with eigenvalue b1 + f·W1/N1 for the defect orbital and b1 for the other four. The Dudarev energy of these sites in this spin channel, divided by the effective parameter U (Coulomb minus exchange), is half the sum of n(1 − n) over all these eigenvalues n. The orbitals are held at their U = 0 form. The derivative of this energy over U with respect to f is then the first-order shift of the defect level, divided by U.
-/

open Real

namespace DudarevDftUTermForA

/-- For the filled defect state, the derivative of the Dudarev energy over U with respect to the occupation f is W1·(1/2 − b1 − W1/N1). -/
theorem deriv_dudarev_energy_at_filled_defect (N1 W1 b1 : ℝ) (hN1 : 0 < N1) (hW1 : 0 < W1) (hb1 : 0 < b1) :
    deriv (fun f ↦ N1 * ((b1 + f * W1 / N1) * (1 - b1 - f * W1 / N1) + 4 * b1 * (1 - b1)) / 2) 1 = W1 * (1 / 2 - b1 - W1 / N1) := by
  have hder : HasDerivAt (fun f ↦ N1 * ((b1 + f * W1 / N1) * (1 - b1 - f * W1 / N1) + 4 * b1 * (1 - b1)) / 2) _ 1 :=
    (((((((hasDerivAt_id' _).mul_const W1).div_const N1).const_add b1).fun_mul ((((hasDerivAt_id' _).mul_const W1).div_const N1).const_sub (1 - b1))).add_const (4 * b1 * (1 - b1))).const_mul N1).div_const 2
  rw [hder.deriv]
  field_simp
  ring

/-- The Dudarev energy over U with the defect state filled, minus its value with the state empty, is W1·(1/2 − b1 − W1/(2·N1)). -/
theorem dudarev_energy_filled_sub_empty (N1 W1 b1 : ℝ) (hN1 : 0 < N1) (hW1 : 0 < W1) (hb1 : 0 < b1) :
    N1 * ((b1 + 1 * W1 / N1) * (1 - b1 - 1 * W1 / N1) + 4 * b1 * (1 - b1)) / 2 - N1 * ((b1 + 0 * W1 / N1) * (1 - b1 - 0 * W1 / N1) + 4 * b1 * (1 - b1)) / 2 = W1 * (1 / 2 - b1 - W1 / (2 * N1)) := by
  field_simp
  ring

end DudarevDftUTermForA
